import Mathlib

/-!
# Converter resolution for lossless crosspoint dot products

A crosspoint column sums the currents of n cells, with unsigned b_x-bit input voltages and unsigned b_w-bit conductances. Wire resistance, noise and device spread are zero, and weight zero means zero conductance. A uniform converter, whose step is one unit product, gives every integer sum from zero to full scale its own code.

X = 2^b_x and W = 2^b_w are the numbers of input and weight levels. The full-scale sum is M = n(X − 1)(W − 1), so M + 1 codes are needed, or R = log₂(M + 1) bits before rounding up. K = n(W − 1) is the full-scale sum for one-bit inputs, so M + 1 = K(X − 1) + 1, and u = 1/X is the reciprocal of the number of input levels. All variables are treated as real; log is the natural logarithm.
-/

open Real

namespace ConverterResolutionForLosslessCrosspointDot

/-- For nonzero M = n(X − 1)(W − 1), the code count M + 1 factors as nXW(1 − 1/X)(1 − 1/W)(1 + 1/M). -/
theorem code_count_factorization (X W n : ℝ) (hX : 0 < X) (hW : 0 < W) (hn : 0 < n) (hne : n * (X - 1) * (W - 1) ≠ 0) :
    n * (X - 1) * (W - 1) + 1 = n * X * W * (1 - 1 / X) * (1 - 1 / W) * (1 + 1 / (n * (X - 1) * (W - 1))) := by
  grind

/-- For a single row, the code count (X − 1)(W − 1) + 1 minus XW/2 equals (X − 2)(W − 2)/2. -/
theorem single_row_code_count_minus_half_level_product (X W : ℝ) (hX : 0 < X) (hW : 0 < W) :
    (X - 1) * (W - 1) + 1 - X * W / 2 = (X - 2) * (W - 2) / 2 := by
  ring

/-- With X = 1/u input levels, the code count K(1/u − 1) + 1 equals K(1 − u) + u divided by u. -/
theorem code_count_in_reciprocal_input_levels (K u : ℝ) (hK : 0 < K) (hu : 0 < u) :
    K * (1 / u - 1) + 1 = (K * (1 - u) + u) / u := by
  field_simp

/-- At fixed K, the derivative with respect to u of log₂(K(1 − u) + u), the expression for R − b_x, equals −(1 − 1/K)/ln 2 at u = 0. -/
theorem excess_bits_slope_at_wide_input_limit (K : ℝ) (hK : 0 < K) (hne : log 2 ≠ 0) :
    deriv (fun u ↦ log (K * (1 - u) + u) / log 2) 0 = (-(1 - 1 / K)) / log 2 := by
  have hder : HasDerivAt (fun u ↦ log (K * (1 - u) + u) / log 2) _ 0 :=
    (((((hasDerivAt_id' _).const_sub 1).const_mul K).fun_add (hasDerivAt_id' _)).log (by positivity)).div_const (log 2)
  rw [hder.deriv]
  field_simp
  ring

/-- At fixed K, the code count for two-bit inputs divided by that for one-bit inputs is 3 − 2/(K + 1). -/
theorem code_count_ratio_two_bit_to_one_bit_inputs (K : ℝ) (hK : 0 < K) (hne : K * (2 - 1) + 1 ≠ 0) :
    (K * (2 ^ 2 - 1) + 1) / (K * (2 - 1) + 1) = 3 - 2 / (K + 1) := by
  field_simp
  ring

end ConverterResolutionForLosslessCrosspointDot
